import Mathlib

/-!
# Volume and strain in the third-order Birch–Murnaghan model

A cubic crystal is under hydrostatic pressure at constant temperature and deforms equally along all directions. Its volume is V, and V0s is the volume at zero pressure. The Eulerian strain, counted positive in compression, is f = ½[(V0s/V)^(2/3) − 1], so that V = V0s (1 + 2f)^(−3/2).

In the third-order model the Helmholtz energy is a polynomial in f that ends at f³. The number b is the coefficient of f³ divided by 3K₀·V0s, where K₀ is the bulk modulus at zero pressure. With K₀′ and K₀″ as the first and second pressure derivatives of the bulk modulus at zero pressure, b = (3/2)(K₀′ − 4) and K₀″ = −(4b² + 6b + 35)/(9K₀).
-/

open Real

namespace VolumeAndStrainInTheThird

/-- For a compressed crystal (f > 0), the derivative of the volume V0s (1 + 2f)^(−3/2) with respect to the Eulerian strain f is −3 V0s (1 + 2f)^(−5/2). -/
theorem deriv_volume_wrt_eulerian_strain (f V0s : ℝ) (hf : 0 < f) (hV0s : 0 < V0s) :
    deriv (fun f ↦ V0s * (1 / (√(1 + 2 * f)) ^ 3)) f = (-3) * V0s * (1 / (√(1 + 2 * f)) ^ 5) := by
  have hder : HasDerivAt (fun f ↦ V0s * (1 / (√(1 + 2 * f)) ^ 3)) _ f :=
    ((hasDerivAt_const _ 1).fun_div (((((hasDerivAt_id' _).const_mul 2).const_add 1).sqrt (by positivity)).fun_pow 3) (by positivity)).const_mul V0s
  rw [hder.deriv]
  field_simp
  ring

/-- For b > 0, the expression 4b² + 6b + 35 in K₀″ equals the square (2b + 3/2)² plus 131/4. -/
theorem bulk_modulus_second_derivative_numerator_complete_square (b : ℝ) (hb : 0 < b) :
    4 * b ^ 2 + 6 * b + 35 = (2 * b + 3 / 2) ^ 2 + 131 / 4 := by
  ring

end VolumeAndStrainInTheThird
